import Mathlib

/-!
# Bending and steady heating of a free crystal plate

A wide, free plate of a wurtzite-type crystal has its c axis along z, normal to its faces at z = ±Ls/2. Temperature and strain depend on z alone, and deflections are small.

The in-plane strain is Ac + Bc·z, with Ac the uniform stretch and Bc the bending coefficient. At the in-plane coordinates xa and ya, the displacement along xa is xa·(Ac + Bc·z), and the bending part of the displacement along z is −Bc·(xa² + ya²)/2.

In a steady ramp, the temperature rises everywhere at the rate be. Dif is the constant thermal diffusivity, tt the time and Ls the thickness. The temperature above the reference state is be·tt + be/(2·Dif)·(z² − Ls²/4) with both faces ramped equally, and be·tt + be/(2·Dif)·((z + Ls/2)² − Ls²) with the face at Ls/2 ramped and the other insulated.
-/

open Real

namespace BendingAndSteadyHeatingOfA

/-- The change of the in-plane displacement with z is equal and opposite to the change of the bending displacement with xa. The two contributions to the shear strain therefore cancel. -/
theorem shear_strain_cancels_in_stretch_and_bending (z xa ya Ac Bc : ℝ) :
    deriv (fun z ↦ xa * (Ac + Bc * z)) z = -deriv (fun xa ↦ (-Bc) * (xa ^ 2 + ya ^ 2) / 2) xa := by
  have hder1 : HasDerivAt (fun z ↦ xa * (Ac + Bc * z)) _ z :=
    (((hasDerivAt_id' _).const_mul Bc).const_add Ac).const_mul xa
  have hder2 : HasDerivAt (fun xa ↦ (-Bc) * (xa ^ 2 + ya ^ 2) / 2) _ xa :=
    ((((hasDerivAt_id' _).fun_pow 2).add_const (ya ^ 2)).const_mul (-Bc)).div_const 2
  rw [hder1.deriv, hder2.deriv]
  ring

/-- With both faces ramped equally, the temperature profile has the value be·tt at the face z = Ls/2. -/
theorem two_sided_heating_face_follows_ramp (Ls be Dif tt : ℝ) (hLs : 0 < Ls) (hbe : 0 < be) (hDif : 0 < Dif) (htt : 0 < tt) :
    be * tt + be / (2 * Dif) * ((Ls / 2) ^ 2 - Ls ^ 2 / 4) = be * tt := by
  ring

/-- With one face ramped and the other insulated, the temperature profile has the value be·tt at the ramped face z = Ls/2. -/
theorem one_sided_heating_face_follows_ramp (Ls be Dif tt : ℝ) (hLs : 0 < Ls) (hbe : 0 < be) (hDif : 0 < Dif) (htt : 0 < tt) :
    be * tt + be / (2 * Dif) * ((Ls / 2 + Ls / 2) ^ 2 - Ls ^ 2) = be * tt := by
  ring

/-- With one face ramped and the other insulated, the derivative of the temperature with respect to z is zero at the insulated face z = −Ls/2. -/
theorem zero_temperature_gradient_at_insulated_face (Ls be Dif tt : ℝ) (hLs : 0 < Ls) (hbe : 0 < be) (hDif : 0 < Dif) (htt : 0 < tt) :
    deriv (fun z ↦ be * tt + be / (2 * Dif) * ((z + Ls / 2) ^ 2 - Ls ^ 2)) ((-Ls) / 2) = 0 := by
  have hder : HasDerivAt (fun z ↦ be * tt + be / (2 * Dif) * ((z + Ls / 2) ^ 2 - Ls ^ 2)) _ ((-Ls) / 2) :=
    (((((hasDerivAt_id' _).add_const (Ls / 2)).fun_pow 2).sub_const (Ls ^ 2)).const_mul (be / (2 * Dif))).const_add (be * tt)
  rw [hder.deriv]
  ring

/-- The temperature difference between the ramped and the insulated face in one-sided heating is four times the difference between a face and the mid-plane in two-sided heating. -/
theorem one_sided_temperature_difference_is_four_times_two_sided (Ls be Dif tt : ℝ) (hLs : 0 < Ls) (hbe : 0 < be) (hDif : 0 < Dif) (htt : 0 < tt) :
    be * tt + be / (2 * Dif) * ((Ls / 2 + Ls / 2) ^ 2 - Ls ^ 2) - (be * tt + be / (2 * Dif) * (((-Ls) / 2 + Ls / 2) ^ 2 - Ls ^ 2)) = 4 * (be * tt + be / (2 * Dif) * ((Ls / 2) ^ 2 - Ls ^ 2 / 4) - (be * tt + be / (2 * Dif) * (0 ^ 2 - Ls ^ 2 / 4))) := by
  ring

end BendingAndSteadyHeatingOfA
